import Mathlib

/-!
# Slip flow past a sphere and the slip correction to Stokes drag

Gas flows slowly past a sphere of radius aa. At distance r from the centre and angle th from the flow direction, the velocity, in units of the distant speed U, is cos th·(1 − 2·b1/r + 2·d1/r³) radially and −sin th·(1 − b1/r − d1/r³) along th; trt is the shear stress divided by viscosity·U. An impermeable surface with slip length z gives b1 the value bsol, and the drag 8π·viscosity·bsol·U. At a wall, us is the slip speed, tau the shear stress, al the fraction of molecules reflected diffusely and gr density times mean thermal speed. The mean free path lsym is defined by viscosity = gr·lsym/2. The slip correction Cf, no-slip Stokes drag over actual drag, is modelled as 1 + kx·(A1 + B1·exp(−c1/kx)), with Knudsen number kx (mean free path over radius) and constants A1, B1, c1; sc is a conversion factor for kx.
-/

open Real

namespace SlipFlowPastASphereAnd

/-- The slip speed us = ((2 − al)/al)·2·tau/gr satisfies the tangential momentum balance at the wall, in which the diffuse fraction al of the arriving flux gr·us/4 + tau/2 equals the shear stress tau. -/
theorem slip_speed_satisfies_wall_momentum_balance (al tau gr us : ℝ) (hal : 0 < al) (htau : 0 < tau) (hgr : 0 < gr)
    (eus : us = (2 - al) / al * 2 * tau / gr) :
    al * (gr * us / 4 + tau / 2) = tau := by
  subst eus
  field_simp
  ring

/-- The radial and angular parts of the divergence of the given velocity field cancel, so the flow is incompressible wherever r·sin th is not zero. -/
theorem flow_past_sphere_is_divergence_free (r b1 d1 th : ℝ) (hr : 0 < r) (hb1 : 0 < b1) (hd1 : 0 < d1) (hth : 0 < th)
    (hne : r * sin th ≠ 0) :
    deriv (fun r ↦ r ^ 2 * (cos th * (1 - 2 * b1 / r + 2 * d1 / r ^ 3))) r / r ^ 2 = (-deriv (fun th ↦ sin th * ((-sin th) * (1 - b1 / r - d1 / r ^ 3))) th) / (r * sin th) := by
  have hder1 : HasDerivAt (fun r ↦ r ^ 2 * (cos th * (1 - 2 * b1 / r + 2 * d1 / r ^ 3))) _ r :=
    ((hasDerivAt_id' _).fun_pow 2).fun_mul (((((hasDerivAt_const _ (2 * b1)).fun_div (hasDerivAt_id' _) (by positivity)).const_sub 1).fun_add ((hasDerivAt_const _ (2 * d1)).fun_div ((hasDerivAt_id' _).fun_pow 3) (by positivity))).const_mul (cos th))
  have hder2 : HasDerivAt (fun th ↦ sin th * ((-sin th) * (1 - b1 / r - d1 / r ^ 3))) _ th :=
    (hasDerivAt_id' _).sin.fun_mul ((hasDerivAt_id' _).sin.fun_neg.mul_const (1 - b1 / r - d1 / r ^ 3))
  rw [hder1.deriv, hder2.deriv]
  grind

/-- For the given velocity field, the shear stress divided by viscosity and distant speed is −6·d1·sin th/r⁴. -/
theorem shear_stress_of_flow_past_sphere (r b1 d1 th trt : ℝ) (hr : 0 < r) (hb1 : 0 < b1) (hd1 : 0 < d1) (hth : 0 < th)
    (etrt : trt = r * deriv (fun r ↦ (-sin th) * (1 - b1 / r - d1 / r ^ 3) / r) r + deriv (fun th ↦ cos th * (1 - 2 * b1 / r + 2 * d1 / r ^ 3)) th / r) :
    trt = (-6) * d1 * sin th / r ^ 4 := by
  subst etrt
  have hder1 : HasDerivAt (fun r ↦ (-sin th) * (1 - b1 / r - d1 / r ^ 3) / r) _ r :=
    (((((hasDerivAt_const _ b1).fun_div (hasDerivAt_id' _) (by positivity)).const_sub 1).fun_sub ((hasDerivAt_const _ d1).fun_div ((hasDerivAt_id' _).fun_pow 3) (by positivity))).const_mul (-sin th)).fun_div (hasDerivAt_id' _) (by positivity)
  have hder2 : HasDerivAt (fun th ↦ cos th * (1 - 2 * b1 / r + 2 * d1 / r ^ 3)) _ th :=
    (hasDerivAt_id' _).cos.mul_const (1 - 2 * b1 / r + 2 * d1 / r ^ 3)
  rw [hder1.deriv, hder2.deriv]
  field_simp
  ring

/-- With the flow coefficient bsol, the ratio of the no-slip Stokes drag to the drag with slip is (1 + 3z/aa)/(1 + 2z/aa). -/
theorem slip_correction_from_slip_length (aa z bsol : ℝ) (haa : 0 < aa) (hz : 0 < z)
    (ebsol : bsol = 3 * aa / 4 * (1 + 2 * z / aa) / (1 + 3 * z / aa)) :
    6 * π * aa / (8 * π * bsol) = (1 + 3 * z / aa) / (1 + 2 * z / aa) := by
  subst ebsol
  field_simp
  ring

/-- The no-slip Stokes drag, with viscosity gr·lsym/2, divided by the Epstein drag of free-molecular flow is 9/(4(1 + π·al/8)) times the Knudsen number lsym/aa. -/
theorem free_molecular_slip_correction (aa al gr lsym : ℝ) (haa : 0 < aa) (hal : 0 < al) (hgr : 0 < gr) (hlsym : 0 < lsym) :
    6 * π * (gr * lsym / 2) * aa / (4 * π / 3 * (1 + π * al / 8) * gr * aa ^ 2) = 9 * (lsym / aa) / (4 * (1 + π * al / 8)) := by
  field_simp
  ring

/-- The slip correction formula keeps its value when the Knudsen number is multiplied by sc, provided A1 and B1 are divided by sc and c1 is multiplied by sc. -/
theorem slip_correction_invariant_under_knudsen_rescaling (kx A1 B1 c1 sc Cf : ℝ) (hkx : 0 < kx) (hA1 : 0 < A1) (hB1 : 0 < B1) (hc1 : 0 < c1)
    (hsc : 0 < sc) (eCf : Cf = 1 + kx * (A1 + B1 * exp ((-c1) / kx))) :
    1 + sc * kx * (A1 / sc + B1 / sc * exp ((-(sc * c1)) / (sc * kx))) = Cf := by
  subst eCf
  field_simp

end SlipFlowPastASphereAnd
